import Mathlib

/-!
# Spin–orbit coupling and rotation in a doublet diatomic molecule: steps around the Hill–Van Vleck formula

A diatomic molecule of fixed bond length is in a single electronic state with spin S = ½ and orbital projection Λ ≥ 1. Its Hamiltonian is B(Rx² + Ry²) + A·Lz·Sz, with nuclear rotation R, rotational constant B > 0 and spin–orbit constant A. Hund's case (a) states have total angular momentum J and axial projections Σ = ±½ (spin) and Ω = Λ + Σ (total). Their diagonal energies are B[J(J+1) − Ω² + S(S+1) − Σ²] + AΛΣ. Including their coupling gives the Hill–Van Vleck levels F₁,₂ = B[x² − Λ² ∓ ½√(4x² + Y(Y−4)Λ²)].

The symbols are xs = x = J + ½, Ls = Λ, Ys = Y = A/B, dl = δ = (Y−2)Λ/2, Xs = X = x² − Λ², us = u = |Y−2|, and ts = t = X/δ², the case (a) expansion parameter.
-/

open Real

namespace SpinOrbitCouplingAndRotationIn

/-- In units of B, the diagonal energy J(J+1) − (Λ+½)² + ½ + YΛ/2 of the case (a) state with Σ = +½ equals X + δ. -/
theorem diagonal_element_spin_up (xs Ls Ys dl : ℝ) (hxs : 0 < xs) (hLs : 0 < Ls) (edl : dl = (Ys - 2) * Ls / 2) :
    (xs - 1 / 2) * (xs + 1 / 2) - (Ls + 1 / 2) ^ 2 + 1 / 2 + Ys * Ls / 2 = xs ^ 2 - Ls ^ 2 + dl := by
  subst edl
  ring

/-- In units of B, the diagonal energy J(J+1) − (Λ−½)² + ½ − YΛ/2 of the case (a) state with Σ = −½ equals X − δ. -/
theorem diagonal_element_spin_down (xs Ls Ys dl : ℝ) (hxs : 0 < xs) (hLs : 0 < Ls) (edl : dl = (Ys - 2) * Ls / 2) :
    (xs - 1 / 2) * (xs + 1 / 2) - (Ls - 1 / 2) ^ 2 + 1 / 2 - Ys * Ls / 2 = xs ^ 2 - Ls ^ 2 - dl := by
  subst edl
  ring

/-- For t > 0, the linear approximation 1 + t/2 to the square root √(1 + t) of the case (a) expansion exceeds it by exactly ½(√(1 + t) − 1)². -/
theorem sqrt_linear_approximation_remainder (ts : ℝ) (hts : 0 < ts) :
    1 + ts / 2 - √(1 + ts) = (√(1 + ts) - 1) ^ 2 / 2 := by
  grind

end SpinOrbitCouplingAndRotationIn
